import Mathlib

/-!
# Free-growth undercooling of a tin cap on a flat circular facet

Solid tin covers a flat circular nucleant facet immersed in undercooled melt. The solid is a spherical cap pinned at the rim, with base radius a (half the facet diameter), height hc and curved area Ac = π(a² + hc²). Temperature is uniform, solid and liquid have equal densities, and thermal fluctuations are excluded. The isotropic solid–liquid interfacial energy is g, the liquid–vapour surface tension is gv, and the constant entropy of fusion per volume is S.

Free growth means that the Gibbs energy falls with increasing height at every height. Its slope with respect to hc has the sign of Tfg·2a·hc/(a² + hc²) minus the undercooling, where Tfg = 4g/(S·2a) is the threshold undercooling for free growth. Mistakenly charging the added cap area with gv instead of g gives the wrong threshold 4gv/(S·2a). The area and threshold formulas are taken as given.
-/

open Real

namespace FreeGrowthUndercoolingOfATin

/-- For positive a and hc, the length R = (a² + hc²)/(2hc) satisfies 2R·hc − hc² = a², the relation between the sphere radius, height and base radius of a spherical cap. -/
theorem sphere_radius_satisfies_cap_relation (a hc : ℝ) (ha : 0 < a) (hhc : 0 < hc) :
    2 * ((a ^ 2 + hc ^ 2) / (2 * hc)) * hc - hc ^ 2 = a ^ 2 := by
  field_simp
  ring

/-- The curved area of a cap of height hc exceeds its area at zero height by π·hc². -/
theorem added_cap_area_eq_pi_mul_height_sq (a hc Ac : ℝ) (ha : 0 < a) (hhc : 0 < hc) (eAc : Ac = π * (a ^ 2 + hc ^ 2)) :
    Ac - π * (a ^ 2 + 0 ^ 2) = π * hc ^ 2 := by
  subst eAc
  ring

/-- The denominator minus the numerator of the fraction 2a·hc/(a² + hc²) equals (a − hc)², the square of the difference between facet radius and cap height. -/
theorem cap_sum_of_squares_sub_twice_product_eq_square (a hc : ℝ) (ha : 0 < a) (hhc : 0 < hc) :
    a ^ 2 + hc ^ 2 - 2 * a * hc = (a - hc) ^ 2 := by
  ring

/-- The wrong threshold 4gv/(S·2a) divided by the free-growth threshold Tfg equals gv/g, independent of the facet radius and the entropy of fusion. -/
theorem wrong_to_correct_threshold_ratio_eq_surface_energy_ratio (a g gv S Tfg : ℝ) (ha : 0 < a) (hg : 0 < g) (hgv : 0 < gv) (hS : 0 < S)
    (eTfg : Tfg = 4 * g / (S * 2 * a)) :
    4 * gv / (S * 2 * a) / Tfg = gv / g := by
  subst eTfg
  field_simp

end FreeGrowthUndercoolingOfATin
